import Mathlib

/-!
# Oxycarbide layer on SiC: O₂ profile and error propagation

During oxidation of SiC, O₂ crosses an oxycarbide layer of width ww with uniform diffusivity dd and is consumed with uniform first-order rate constant kk. The profile is quasi-steady and the SiC impermeable. Depth z runs from the oxide boundary (0) to the SiC (ww). The layer acts as an interface with rate constant ks = √(kk·dd)·tanh φ, where φ = ww·√(kk/dd).

Two specimens of different widths share kk and dd, which are inferred from their ks and ww. The sensitivities ga and gb are 2φ/sinh(2φ) for the first and second specimen. With δ denoting a first-order error, p = δln(ks) − ga·δln(ww) for the first and q = δln(ks) − gb·δln(ww) for the second. Error propagation gives δln(kk) = [(1−gb)p − (1−ga)q]/(ga−gb) and δln(dd) = [(1+ga)q − (1+gb)p]/(ga−gb), taken here as premises.
-/

open Real

namespace OxycarbideLayerOnSicOProfile

/-- The O₂ concentration profile relative to its value at the oxide boundary, cosh((ww − z)√(kk/dd))/cosh(ww√(kk/dd)), has zero derivative with respect to z at the SiC surface z = ww. -/
theorem oxygen_profile_has_zero_gradient_at_sic (ww kk dd : ℝ) (hww : 0 < ww) (hkk : 0 < kk) (hdd : 0 < dd) :
    deriv (fun z ↦ cosh ((ww - z) * √(kk / dd)) / cosh (ww * √(kk / dd))) ww = 0 := by
  have hder : HasDerivAt (fun z ↦ cosh ((ww - z) * √(kk / dd)) / cosh (ww * √(kk / dd))) _ ww :=
    (((hasDerivAt_id' _).const_sub ww).mul_const (√(kk / dd))).cosh.div_const (cosh (ww * √(kk / dd)))
  rw [hder.deriv]
  norm_num

/-- Half the sum of the numerators of δln(kk) and δln(dd), which is the numerator of δln √(kk·dd) over the same denominator ga − gb, equals ga·q − gb·p. -/
theorem mean_of_rate_and_diffusivity_error_numerators (ga gb p q : ℝ) (hga : 0 < ga) (hgb : 0 < gb) :
    ((1 - gb) * p - (1 - ga) * q + (1 + ga) * q - (1 + gb) * p) / 2 = ga * q - gb * p := by
  ring

end OxycarbideLayerOnSicOProfile
